import Mathlib

/-!
# Population and total exit rate of a chemisorption precursor

A steady molecular beam strikes an empty, uniform surface. Trapped molecules enter a precursor state, which they leave by chemisorption or desorption; neither exit is reversed, and the trapped molecules do not influence one another.

The beam brings fl molecules per unit area and time, of which the fraction al is trapped. It is switched on at time 0 with the precursor empty, and nt is the number of precursor molecules per unit area at time t. Per trapped molecule, ka is the rate of chemisorption and kd that of desorption.

For the temperature dependence, th = k_B·T is the thermal energy at surface temperature T. The rates at th are kas for chemisorption, with prefactor va and barrier ea, and kds for desorption, with prefactor vd and barrier ed. Prefactors and barriers are independent of temperature, and both barriers are measured from the bottom of the precursor well.
-/

open Real

namespace PopulationAndTotalExitRateOf

/-- The precursor population al·fl/(ka + kd)·(1 − e^(−(ka + kd)·t)) changes in time at the trapping rate al·fl minus the total loss rate (ka + kd)·nt. -/
theorem precursor_population_satisfies_balance (t ka kd al fl nt : ℝ) (ht : 0 < t) (hka : 0 < ka) (hkd : 0 < kd) (hal : 0 < al)
    (hfl : 0 < fl) (ent : nt = al * fl / (ka + kd) * (1 - exp ((-(ka + kd)) * t))) :
    deriv (fun t ↦ al * fl / (ka + kd) * (1 - exp ((-(ka + kd)) * t))) t = al * fl - (ka + kd) * nt := by
  subst ent
  have hder : HasDerivAt (fun t ↦ al * fl / (ka + kd) * (1 - exp ((-(ka + kd)) * t))) _ t :=
    (((hasDerivAt_id' _).const_mul (-(ka + kd))).exp.const_sub 1).const_mul (al * fl / (ka + kd))
  rw [hder.deriv]
  field_simp
  ring

/-- The derivative of the logarithm of the total exit rate with respect to th, multiplied by th², equals the mean of the barriers ea and ed weighted by the rates kas and kds. -/
theorem log_slope_of_total_exit_rate_eq_weighted_mean_barrier (va vd ea ed th kas kds : ℝ) (hva : 0 < va) (hvd : 0 < vd) (hea : 0 < ea) (hed : 0 < ed)
    (hth : 0 < th) (ekas : kas = va * exp ((-ea) / th)) (ekds : kds = vd * exp ((-ed) / th)) :
    th ^ 2 * deriv (fun th ↦ log (va * exp ((-ea) / th) + vd * exp ((-ed) / th))) th = (kas * ea + kds * ed) / (kas + kds) := by
  subst ekds ekas
  have hder : HasDerivAt (fun th ↦ log (va * exp ((-ea) / th) + vd * exp ((-ed) / th))) _ th :=
    ((((hasDerivAt_const _ (-ea)).fun_div (hasDerivAt_id' _) (by positivity)).exp.const_mul va).fun_add (((hasDerivAt_const _ (-ed)).fun_div (hasDerivAt_id' _) (by positivity)).exp.const_mul vd)).log (by positivity)
  rw [hder.deriv]
  field_simp
  ring

end PopulationAndTotalExitRateOf
